import Mathlib

/-!
# Eikonal phase and its cubic form for H₂ diffraction from LiF(001)

An H₂ molecule, treated as a point with wave number k, strikes LiF(001) at normal incidence. The surface is modelled as a rigid wall of height h(cos u + bb·cos 2u), where u = Gx, x is the position along the surface, 2π/G is the period, h is the first harmonic's amplitude, and bb is the second harmonic's relative amplitude. Diffraction order nn leaves at angle θ from the normal, with k sin θ = nn·G. In the single-reflection (eikonal) approximation the phase is φ = −nn·u − lam·(cos u + bb·cos 2u), where lam = kh(1 + cos θ). Classical paths are stationary points of φ. For a pair of paths that merge at a rainbow, a new variable t is chosen so that φ = constant + zz·t − t³/3, with the paths at t = ±√zz. The parameters lam, nn, bb and zz are positive reals.
-/

open Real

namespace EikonalPhaseAndItsCubicForm

/-- The derivative of the eikonal phase −nn·u − lam·(cos u + bb·cos 2u) with respect to u, at fixed lam, nn and bb, equals lam·(sin u + 2·bb·sin 2u) − nn. -/
theorem eikonal_phase_derivative (u lam nn bb : ℝ) (hlam : 0 < lam) (hnn : 0 < nn) (hbb : 0 < bb) :
    deriv (fun u ↦ (-nn) * u - lam * (cos u + bb * cos (2 * u))) u = lam * (sin u + 2 * bb * sin (2 * u)) - nn := by
  have hder : HasDerivAt (fun u ↦ (-nn) * u - lam * (cos u + bb * cos (2 * u))) _ u :=
    ((hasDerivAt_id' _).const_mul (-nn)).fun_sub (((hasDerivAt_id' _).cos.fun_add (((hasDerivAt_id' _).const_mul 2).cos.const_mul bb)).const_mul lam)
  rw [hder.deriv]
  ring

/-- For zz > 0, the cubic phase zz·t − t³/3 at t = +√zz minus its value at t = −√zz equals 4(√zz)³/3. -/
theorem cubic_phase_difference_between_paths (zz : ℝ) (hzz : 0 < zz) :
    zz * √zz - (√zz) ^ 3 / 3 - (zz * (-√zz) - (-√zz) ^ 3 / 3) = 4 * (√zz) ^ 3 / 3 := by
  field_simp
  rw [Real.sq_sqrt (by positivity)]
  ring

end EikonalPhaseAndItsCubicForm
